import Mathlib

/-!
# Site percolation on loopless networks: branch equation and threshold

Sites of an infinite network without closed loops are occupied independently of each other, and connected occupied sites form clusters. In the first theorem every site has three neighbours and t is the probability that a site is occupied. A branch is a neighbour of a chosen site with everything beyond it; it is finite if only finitely many occupied sites, possibly none, are connected to the chosen site through it. The probability Q of this obeys Q = 1 − t + t·Q².

The second theorem concerns a model Ge–Se network with bonds joined at random. X is the fraction of Ge atoms, with coordination 4; the remaining atoms are Se, with coordination 2. The mean coordination is 2 + 2·X, the mean squared coordination is 16·X + 4·(1 − X), and the percolation threshold is (1 + X)/(1 + 5·X).
-/

open Real

namespace SitePercolationOnLooplessNetworksBranch

/-- For coordination 3, the value Q = (1 − t)/t solves the equation Q = 1 − t + t·Q² for the probability that a branch is finite. -/
theorem branch_equation_root_for_coordination_three (t : ℝ) (ht : 0 < t) :
    1 - t + t * ((1 - t) / t) ^ 2 = (1 - t) / t := by
  field_simp
  ring

/-- For the model Ge–Se network, the reciprocal of the percolation threshold equals the mean coordination minus one, plus the variance of the coordination divided by its mean. -/
theorem inverse_threshold_eq_mean_sub_one_add_variance_div_mean (X : ℝ) (hX : 0 < X) :
    (1 + 5 * X) / (1 + X) = 2 + 2 * X - 1 + (16 * X + 4 * (1 - X) - (2 + 2 * X) ^ 2) / (2 + 2 * X) := by
  field_simp
  ring

end SitePercolationOnLooplessNetworksBranch
